import Mathlib

/-!
# Oxygen chemical potential of La₁₋ₓSrₓCoO₃₋δ in the rigid-band model

The metallic perovskite La₁₋ₓSrₓCoO₃₋δ exchanges oxygen with an ideal gas at fixed temperature and Sr content. Its band has a constant density of states, and its doubly ionised vacancies are distributed at random over equivalent oxygen sites. Each vacancy also adds a fixed energy ev and a fixed entropy sv.

Per formula unit, d is the number of oxygen vacancies (δ), x the number of Sr atoms, and gs the density of states at the Fermi level, both spins included. e0 is the Fermi level of the crystal with x = 0 and d = 0, t the temperature, kk the Boltzmann constant, and mu the oxygen chemical potential of the crystal per O₂ molecule. The product gs·kk·t is written b, and log is the natural logarithm.
-/

open Real

namespace OxygenChemicalPotentialOfLaSr

/-- With formal charges +3 for La, +2 for Sr, −2 for O and 3 + x − 2d for Co, the formula unit is neutral. -/
theorem formal_charges_sum_to_zero (d x : ℝ) (hd : 0 < d) (hx : 0 < x) :
    3 * (1 - x) + 2 * x + (3 + x - 2 * d) - 2 * (3 - d) = 0 := by
  ring

/-- Subtracting t times its temperature derivative from the oxygen chemical potential leaves the partial energy −2·ev − 4·e0 − 4(2d − x)/gs. -/
theorem partial_energy_from_chemical_potential (d x gs ev e0 sv t kk mu : ℝ) (hd : 0 < d) (hx : 0 < x) (hgs : 0 < gs) (hev : 0 < ev)
    (he0 : 0 < e0) (hsv : 0 < sv) (ht : 0 < t) (hkk : 0 < kk) (hne : 3 - d ≠ 0)
    (emu : mu = (-2) * ev - 4 * e0 - 4 * (2 * d - x) / gs - t * ((-2) * sv) - 2 * kk * t * log (d / (3 - d))) :
    mu - t * deriv (fun t ↦ (-2) * ev - 4 * e0 - 4 * (2 * d - x) / gs - t * ((-2) * sv) - 2 * kk * t * log (d / (3 - d))) t = (-2) * ev - 4 * e0 - 4 * (2 * d - x) / gs := by
  subst emu
  have hder : HasDerivAt (fun t ↦ (-2) * ev - 4 * e0 - 4 * (2 * d - x) / gs - t * ((-2) * sv) - 2 * kk * t * log (d / (3 - d))) _ t :=
    (((hasDerivAt_id' _).mul_const ((-2) * sv)).const_sub ((-2) * ev - 4 * e0 - 4 * (2 * d - x) / gs)).fun_sub (((hasDerivAt_id' _).const_mul (2 * kk)).mul_const (log (d / (3 - d))))
  rw [hder.deriv]
  ring

/-- The derivative of the oxygen chemical potential with respect to the vacancy content d, divided by kk·t, is the sum of a band-filling term −8/(gs·kk·t) and a vacancy-placement term −6/(d(3 − d)). -/
theorem chemical_potential_slope_in_vacancy_content (d x gs ev e0 sv t kk : ℝ) (hd : 0 < d) (hx : 0 < x) (hgs : 0 < gs) (hev : 0 < ev)
    (he0 : 0 < e0) (hsv : 0 < sv) (ht : 0 < t) (hkk : 0 < kk) (hne : 3 - d ≠ 0)
    (hne1 : d * (3 - d) ≠ 0) :
    deriv (fun d ↦ (-2) * ev - 4 * e0 - 4 * (2 * d - x) / gs - t * ((-2) * sv) - 2 * kk * t * log (d / (3 - d))) d / (kk * t) = (-8) / (gs * kk * t) - 6 / (d * (3 - d)) := by
  have hder : HasDerivAt (fun d ↦ (-2) * ev - 4 * e0 - 4 * (2 * d - x) / gs - t * ((-2) * sv) - 2 * kk * t * log (d / (3 - d))) _ d :=
    (((((((hasDerivAt_id' _).const_mul 2).sub_const x).const_mul 4).div_const gs).const_sub ((-2) * ev - 4 * e0)).sub_const (t * ((-2) * sv))).fun_sub ((((hasDerivAt_id' _).fun_div ((hasDerivAt_id' _).const_sub 3) hne).log (by positivity)).const_mul (2 * kk * t))
  rw [hder.deriv]
  field_simp
  ring

/-- The decrease of vacancy content per unit of log pressure, 1/(8/b + 6/(d(3 − d))), equals the band-filling value b/8 divided by 1 + 3b/(4d(3 − d)). -/
theorem vacancy_slope_as_reduced_band_filling_slope (d b : ℝ) (hd : 0 < d) (hb : 0 < b) (hne : 8 / b + 6 / (d * (3 - d)) ≠ 0)
    (hne1 : d * (3 - d) ≠ 0) (hne2 : 1 + 3 * b / (4 * d * (3 - d)) ≠ 0)
    (hne3 : 4 * d * (3 - d) ≠ 0) :
    1 / (8 / b + 6 / (d * (3 - d))) = b / 8 / (1 + 3 * b / (4 * d * (3 - d))) := by
  grind

end OxygenChemicalPotentialOfLaSr
